import Mathlib

/-!
# Persistent current of a clean ring threaded by a magnetic flux

Noninteracting spinless electrons of mass ms and charge −ee move on a clean ring of radius Rs and circumference L = 2π·Rs, threaded by a static external magnetic flux Ph. Here hb is the reduced Planck constant, Φ₀ = 2π·hb/ee the flux quantum and φ = Ph/Φ₀ the reduced flux. The tangential vector potential is Ph/L.

The level with angular quantum number M has energy ε(M+φ)², where ε = hb²/(2·ms·Rs²), and velocity hb·(M+φ)/(ms·Rs). An electron of velocity v carries the current −ee·v/L.

In the ground state, n electrons fill n consecutive levels with quantum numbers centred at M_c, and d = |M_c+φ| ≤ 1/2. The Fermi velocity is v_F = hb·n/(2·Rs·ms), and I₀ = ee·v_F/L is the amplitude of the zero-temperature persistent current. The theorems treat M and n as real numbers.
-/

open Real

namespace PersistentCurrentOfACleanRing

/-- For positive flux, the elementary charge times the tangential vector potential, ee·Ph/L, equals hb·φ/Rs. -/
theorem charge_times_vector_potential_eq_reduced_flux_momentum (hb ee Rs Ph : ℝ) (hhb : 0 < hb) (hee : 0 < ee) (hRs : 0 < Rs) (hPh : 0 < Ph) :
    ee * Ph / (2 * π * Rs) = hb * (Ph * ee / (2 * π * hb)) / Rs := by
  field_simp

/-- For positive M and positive flux, minus the derivative of the level energy ε(M+φ)² with respect to the flux Ph equals the current −ee·v/L of that level, where v = hb·(M+φ)/(ms·Rs). -/
theorem neg_flux_derivative_of_level_energy_eq_level_current (M hb ee ms Rs Ph : ℝ) (hM : 0 < M) (hhb : 0 < hb) (hee : 0 < ee) (hms : 0 < ms)
    (hRs : 0 < Rs) (hPh : 0 < Ph) :
    -deriv (fun Ph ↦ hb ^ 2 / (2 * ms * Rs ^ 2) * (M + Ph * ee / (2 * π * hb)) ^ 2) Ph = (-ee) / (2 * π * Rs) * hb * (M + Ph * ee / (2 * π * hb)) / (ms * Rs) := by
  have hder : HasDerivAt (fun Ph ↦ hb ^ 2 / (2 * ms * Rs ^ 2) * (M + Ph * ee / (2 * π * hb)) ^ 2) _ Ph :=
    (((((hasDerivAt_id' _).mul_const ee).div_const (2 * π * hb)).const_add M).fun_pow 2).const_mul (hb ^ 2 / (2 * ms * Rs ^ 2))
  rw [hder.deriv]
  grind

/-- In units of ε, the energy ((n+1)/2 − d)² of the lowest empty level exceeds the energy ((n−1)/2 + d)² of the highest occupied level by n(1 − 2d). -/
theorem gap_between_lowest_empty_and_highest_occupied_level (d n : ℝ) (hn : 0 < n) :
    ((n + 1) / 2 - d) ^ 2 - ((n - 1) / 2 + d) ^ 2 = n * (1 - 2 * d) := by
  ring

/-- The expression (n−1)n(2n−1)/6 − n(n−1)²/4, which arises from summing (M − M_c)² over the occupied levels, equals n(n² − 1)/12. -/
theorem squared_offset_sum_expression_simplifies (n : ℝ) (hn : 0 < n) :
    (n - 1) * n * (2 * n - 1) / 6 - n * (n - 1) ^ 2 / 4 = n * (n ^ 2 - 1) / 12 := by
  ring

/-- The current amplitude I₀ = ee·v_F/L equals n·ee·hb/(4π·ms·Rs²). -/
theorem current_amplitude_from_fermi_velocity (n hb ee ms Rs : ℝ) (hn : 0 < n) (hhb : 0 < hb) (hee : 0 < ee) (hms : 0 < ms)
    (hRs : 0 < Rs) :
    ee * (hb * n / (2 * Rs * ms)) / (2 * π * Rs) = n * ee * hb / (4 * π * ms * Rs ^ 2) := by
  ring

/-- The quantity nε/Φ₀ equals n·ee·hb/(4π·ms·Rs²), the same expression as for the current amplitude I₀. -/
theorem current_amplitude_from_energy_scale_and_flux_quantum (n hb ee ms Rs : ℝ) (hn : 0 < n) (hhb : 0 < hb) (hee : 0 < ee) (hms : 0 < ms)
    (hRs : 0 < Rs) :
    n * (hb ^ 2 / (2 * ms * Rs ^ 2)) / (2 * π * hb / ee) = n * ee * hb / (4 * π * ms * Rs ^ 2) := by
  field_simp
  ring

end PersistentCurrentOfACleanRing
